import Mathlib

/-!
# Sensitivity of a dried-droplet thickness estimate to coating readings

Sprayed resist droplets land independently on a surface and dry as equal discs of uniform thickness, which add where discs overlap. The number of discs over a point is Poisson distributed. The thickness of a single disc can then be estimated in two ways from readings of the coat: as ss² / hh and as hh / log(1 / ff). Here hh is the mean coat thickness, ss is the rms deviation of the coat thickness from that mean, ff is the uncovered fraction of the surface, and log is the natural logarithm. The combined estimate is the weighted geometric mean of the two, with the fixed weight ww on the first and 1 − ww on the second. The theorems differentiate its logarithm, ww · log(ss² / hh) + (1 − ww) · log(hh / log(1 / ff)), with respect to one reading while the others are held fixed.
-/

open Real

namespace SensitivityOfADriedDropletThickness

/-- The derivative of the logarithm of the combined disc thickness estimate with respect to the mean coat thickness, multiplied by that mean thickness, is 1 − 2 ww. -/
theorem disc_thickness_sensitivity_to_mean_thickness (ff hh ss ww : ℝ) (hff : 0 < ff) (hhh : 0 < hh) (hss : 0 < ss) (hww : 0 < ww)
    (hne : log (1 / ff) ≠ 0) :
    hh * deriv (fun hh ↦ ww * log (ss ^ 2 / hh) + (1 - ww) * log (hh / log (1 / ff))) hh = 1 - 2 * ww := by
  have hder : HasDerivAt (fun hh ↦ ww * log (ss ^ 2 / hh) + (1 - ww) * log (hh / log (1 / ff))) _ hh :=
    ((((hasDerivAt_const _ (ss ^ 2)).fun_div (hasDerivAt_id' _) (by positivity)).log (by positivity)).const_mul ww).fun_add ((((hasDerivAt_id' _).div_const (log (1 / ff))).log (by positivity)).const_mul (1 - ww))
  rw [hder.deriv]
  field_simp
  ring

/-- The derivative of the logarithm of the combined disc thickness estimate with respect to the rms deviation of the coat thickness, multiplied by that deviation, is 2 ww. -/
theorem disc_thickness_sensitivity_to_rms_deviation (ff hh ss ww : ℝ) (hff : 0 < ff) (hhh : 0 < hh) (hss : 0 < ss) (hww : 0 < ww)
    (hne : log (1 / ff) ≠ 0) :
    ss * deriv (fun ss ↦ ww * log (ss ^ 2 / hh) + (1 - ww) * log (hh / log (1 / ff))) ss = 2 * ww := by
  have hder : HasDerivAt (fun ss ↦ ww * log (ss ^ 2 / hh) + (1 - ww) * log (hh / log (1 / ff))) _ ss :=
    (((((hasDerivAt_id' _).fun_pow 2).div_const hh).log (by positivity)).const_mul ww).add_const ((1 - ww) * log (hh / log (1 / ff)))
  rw [hder.deriv]
  field_simp
  ring

/-- The derivative of the logarithm of the combined disc thickness estimate with respect to the uncovered fraction, multiplied by that fraction, is (1 − ww) / log(1 / ff). -/
theorem disc_thickness_sensitivity_to_uncovered_fraction (ff hh ss ww : ℝ) (hff : 0 < ff) (hhh : 0 < hh) (hss : 0 < ss) (hww : 0 < ww)
    (hne : log (1 / ff) ≠ 0) :
    ff * deriv (fun ff ↦ ww * log (ss ^ 2 / hh) + (1 - ww) * log (hh / log (1 / ff))) ff = (1 - ww) / log (1 / ff) := by
  have hder : HasDerivAt (fun ff ↦ ww * log (ss ^ 2 / hh) + (1 - ww) * log (hh / log (1 / ff))) _ ff :=
    ((((hasDerivAt_const _ hh).fun_div (((hasDerivAt_const _ 1).fun_div (hasDerivAt_id' _) (by positivity)).log (by positivity)) hne).log (by positivity)).const_mul (1 - ww)).const_add (ww * log (ss ^ 2 / hh))
  rw [hder.deriv]
  field_simp
  ring

end SensitivityOfADriedDropletThickness
